import Mathlib

/-!
# Sensitivity of solder-cap height to volume, plating thickness and pad radius

Solder of volume V forms a spherical cap of height h on a circular pad of radius a, pinned at the rim, with gravity neglected, so V = πh(3a² + h²)/6. For solder plated as a cylinder of thickness t on the pad, V = πa²t. The symbols are:

x = h/a > 0, the aspect ratio.
Ax = ∂ln h/∂ln V at fixed a.
Bx = −∂ln h/∂ln a at fixed V; for a plated cap it also equals ∂h/∂t at fixed a.
Tx = t/a.
Sx = ∂h/∂a at fixed t, for a plated cap.

The expressions of Ax, Bx, Tx and Sx in terms of x follow from the volume formulas and are taken as hypotheses. The theorems are algebraic identities between these expressions.
-/

open Real

namespace SensitivityOfSolderCapHeightTo

/-- The height exponents for volume, Ax, and for pad radius, −Bx, satisfy 3·Ax − Bx = 1. This is the relation for a uniform stretch, in which the volume changes by three times the fraction by which radius and height change. -/
theorem three_volume_exponent_minus_radius_coefficient_eq_one (x Ax Bx : ℝ) (hx : 0 < x) (eAx : Ax = (3 + x ^ 2) / (3 * (1 + x ^ 2)))
    (eBx : Bx = 2 / (1 + x ^ 2)) :
    3 * Ax - Bx = 1 := by
  subst eBx eAx
  field_simp
  ring

/-- For a plated cap, the relative sensitivity of height to thickness, (t/h)·∂h/∂t = Tx·Bx/x, equals the volume exponent Ax. -/
theorem relative_thickness_sensitivity_eq_volume_exponent (x Ax Bx Tx : ℝ) (hx : 0 < x) (eAx : Ax = (3 + x ^ 2) / (3 * (1 + x ^ 2)))
    (eBx : Bx = 2 / (1 + x ^ 2)) (eTx : Tx = x * (3 + x ^ 2) / 6) :
    Tx * Bx / x = Ax := by
  subst eTx eBx eAx
  field_simp
  ring

/-- For a plated cap at fixed thickness, the relative sensitivity of height to pad radius, (a/h)·∂h/∂a = Sx/x, equals 1 − Ax. -/
theorem plated_relative_radius_sensitivity_eq_one_sub_volume_exponent (x Ax Sx : ℝ) (hx : 0 < x) (eAx : Ax = (3 + x ^ 2) / (3 * (1 + x ^ 2)))
    (eSx : Sx = 2 * x ^ 3 / (3 * (1 + x ^ 2))) :
    Sx / x = 1 - Ax := by
  subst eSx eAx
  field_simp
  ring

/-- The two contributions of the pad radius to the height exponent of a plated cap, 2·Ax from the change in solder volume and −Bx from the change in pad size at fixed volume, add up to 1 − Ax. -/
theorem plated_radius_effects_sum_to_one_sub_volume_exponent (x Ax Bx : ℝ) (hx : 0 < x) (eAx : Ax = (3 + x ^ 2) / (3 * (1 + x ^ 2)))
    (eBx : Bx = 2 / (1 + x ^ 2)) :
    2 * Ax - Bx = 1 - Ax := by
  subst eBx eAx
  field_simp
  ring

end SensitivityOfSolderCapHeightTo
